import Mathlib

/-!
# Coefficients of the fourth-order kinetic energy functional

Non-interacting, unpolarised electrons at zero temperature move in a slowly varying potential (atomic units). For density n, set k = (3π²n)^(1/3) and τ = 3k²n/10. The kinetic energy is the Legendre transform of the grand potential Ω with respect to u, the chemical potential minus the potential; at leading order u = k²/2. Its four-gradient part T₄ is Ω₄ plus a correction quadratic in δΩ₂/δu, where Ω₂ and Ω₄ are the two- and four-gradient parts of Ω. These integrands are taken as given.

In the first theorem, l = ∇²u/u and g = |∇u|²/u², and the common factor √u/(√2π²) is removed. In the second, p = |∇n|²/(4k²n²) and q = ∇²n/(4k²n), so l = 8k²(3q − p)/9 and g = 16k²p/9, and the common factor becomes k⁵/(2π²) = 5τ. The coefficients ca, cb, cc are those of T₄ = ∫τ(ca·q² + cb·pq + cc·p²) d³r.
-/

open Real

namespace CoefficientsOfTheFourthOrderKinetic

/-- For positive g and l, the integrand of Ω₄ and the Legendre correction (g/2 − 2l)²/2304 add up to l²/360 − 11gl/5760 + g²/2304, the integrand of T₄ without its common factor. -/
theorem fourth_order_integrand_plus_legendre_correction (g l : ℝ) (hg : 0 < g) (hl : 0 < l) :
    l ^ 2 / 960 - g * l / 960 + g ^ 2 / 3072 + (g / 2 - 2 * l) ^ 2 / 2304 = l ^ 2 / 360 - 11 * g * l / 5760 + g ^ 2 / 2304 := by
  ring

/-- Written in terms of positive p and q, the integrand of T₄ divided by τ equals ca·q² + cb·pq + cc·p² with ca = 8/81, cb = −1/9 and cc = 8/243. -/
theorem fourth_order_integrand_in_density_gradients (p q ca cb cc : ℝ) (hp : 0 < p) (hq : 0 < q) (eca : ca = 8 / 81) (ecb : cb = (-1) / 9)
    (ecc : cc = 8 / 243) :
    5 * ((8 * (3 * q - p) / 9) ^ 2 / 360 - 11 * (16 * p / 9) * (8 * (3 * q - p) / 9) / 5760 + (16 * p / 9) ^ 2 / 2304) = ca * q ^ 2 + cb * p * q + cc * p ^ 2 := by
  subst ecc ecb eca
  ring

end CoefficientsOfTheFourthOrderKinetic
